import Mathlib

/-!
# Diffusion budget of a linear temperature ramp: calculus and algebra steps

A dopant has diffusivity D = D₀·exp(−E/(k_B·T)), with constant prefactor D₀ and activation energy E; k_B is Boltzmann's constant. The temperature T rises at constant rate R to T₀. The diffusion budget Θ = ∫D dt, counted from T = 0, is treated in two ways.

First, substitute u = (E/k_B)·(1/T−1/T₀), so that T/T₀ = 1/(1+ep·u) with ep = k_B·T₀/E. The budget becomes proportional to ∫₀^∞ exp(−u)/(1+z)² du, where z = ep·u. Expanding 1/(1+z)² in powers of z to j terms leaves the remainder (−z)^j·q(j), where q(j) = (j+1+j·z)/(1+z)².

Second, in the two theorems on the weight w = ep²·exp(−1/ep), ep instead denotes the running reduced temperature k_B·T/E. Writing Θ = (D₀·E/(k_B·R))·w·g defines a factor g and turns R·dΘ/dT = D into the budget equation ep²·g′ + (1+2·ep)·g = 1, where the prime means d/d(ep).
-/

open Real

namespace DiffusionBudgetOfALinearTemperature

/-- For positive ep and u, the temperature ratio T/T₀ = 1/(1+ep·u) has derivative −ep/(1+ep·u)² with respect to u. -/
theorem deriv_temperature_ratio_wrt_exponent (ep u : ℝ) (hep : 0 < ep) (hu : 0 < u) :
    deriv (fun u ↦ 1 / (1 + ep * u)) u = (-ep) / (1 + ep * u) ^ 2 := by
  have hder : HasDerivAt (fun u ↦ 1 / (1 + ep * u)) _ u :=
    (hasDerivAt_const _ 1).fun_div (((hasDerivAt_id' _).const_mul ep).const_add 1) (by positivity)
  rw [hder.deriv]
  ring

/-- For positive z and j, the successive remainder factors q(j) and q(j+1) in the expansion of 1/(1+z)² satisfy q(j) + z·q(j+1) = j+1. -/
theorem remainder_factor_recurrence (z j : ℝ) (hz : 0 < z) (hj : 0 < j) :
    (j + 1 + j * z) / (1 + z) ^ 2 + z * (j + 2 + (j + 1) * z) / (1 + z) ^ 2 = j + 1 := by
  field_simp
  ring

/-- At positive reduced temperature ep, the weight w = ep²·exp(−1/ep) has derivative (1+2·ep)·exp(−1/ep) with respect to ep. -/
theorem deriv_weight_wrt_reduced_temperature (ep : ℝ) (hep : 0 < ep) :
    deriv (fun ep ↦ ep ^ 2 * exp ((-1) / ep)) ep = (1 + 2 * ep) * exp ((-1) / ep) := by
  have hder : HasDerivAt (fun ep ↦ ep ^ 2 * exp ((-1) / ep)) _ ep :=
    ((hasDerivAt_id' _).fun_pow 2).fun_mul ((hasDerivAt_const _ (-1)).fun_div (hasDerivAt_id' _) (by positivity)).exp
  rw [hder.deriv]
  field_simp
  ring

/-- At positive reduced temperature ep, the reciprocal weight y = 1/w = exp(1/ep)/ep² satisfies ep²·y′ = −(1+2·ep)·y, the homogeneous form of the budget equation. -/
theorem reciprocal_weight_solves_homogeneous_budget_equation (ep : ℝ) (hep : 0 < ep) :
    ep ^ 2 * deriv (fun ep ↦ exp (1 / ep) / ep ^ 2) ep = (-(1 + 2 * ep)) * exp (1 / ep) / ep ^ 2 := by
  have hder : HasDerivAt (fun ep ↦ exp (1 / ep) / ep ^ 2) _ ep :=
    ((hasDerivAt_const _ 1).fun_div (hasDerivAt_id' _) (by positivity)).exp.fun_div ((hasDerivAt_id' _).fun_pow 2) (by positivity)
  rw [hder.deriv]
  field_simp
  ring

end DiffusionBudgetOfALinearTemperature
